import Mathlib

/-!
# U(2) vibron model: Morse levels and the second-order shift from unequal boson energies

In the U(2) vibron model of a diatomic molecule, n is the total number of s and t bosons. The Hamiltonian −As·m², with As > 0 and O(2) quantum number m = n − 2v, gives vibrational level v the energy E(v) = −As(n − 2v)². Morse terms have the form ωₑ(v + ½) − ωₑxₑ(v + ½)²; wxs denotes the anharmonicity constant ωₑxₑ = 4As.

Giving the t boson an extra energy es adds es·t†t, which couples levels v and v + 1 with matrix element −(es/2)√[(v + 1)(n − v)]. Esum is the resulting second-order shift of level v. Its expression as a sum of contributions from levels v − 1 and v + 1 is a premise, taken from ordinary perturbation theory for small es and m ≥ 3. The theorems treat n, v, As and es as positive real numbers.
-/

open Real

namespace UVibronModelMorseLevelsAnd

/-- The unperturbed excitation energy of level v is E(v) − E(0) = 4As(nv − v²). -/
theorem vibron_excitation_energy (n v As : ℝ) (hn : 0 < n) (hv : 0 < v) (hAs : 0 < As) :
    (-As) * (n - 2 * v) ^ 2 + As * n ^ 2 = 4 * As * (n * v - v ^ 2) := by
  ring

/-- With ωₑ = 4As(n + 1) and ωₑxₑ = 4As, the Morse term of level v minus that of level 0 equals the vibron excitation energy 4As(nv − v²). -/
theorem morse_excitation_energy_matches_vibron (n v As : ℝ) (hn : 0 < n) (hv : 0 < v) (hAs : 0 < As) :
    4 * As * (n + 1) * (v + 1 / 2) - 4 * As * (v + 1 / 2) ^ 2 - (4 * As * (n + 1) / 2 - 4 * As / 4) = 4 * As * (n * v - v ^ 2) := by
  ring

/-- The unperturbed spacing E(v) − E(v − 1) is 4As(n − 2v + 1), that is, ωₑxₑ(m + 1). -/
theorem gap_to_previous_level (n v As : ℝ) (hn : 0 < n) (hv : 0 < v) (hAs : 0 < As) :
    (-As) * (n - 2 * v) ^ 2 + As * (n - 2 * (v - 1)) ^ 2 = 4 * As * (n - 2 * v + 1) := by
  ring

/-- The unperturbed spacing E(v + 1) − E(v) is 4As(n − 2v − 1), that is, ωₑxₑ(m − 1). -/
theorem gap_to_next_level (n v As : ℝ) (hn : 0 < n) (hv : 0 < v) (hAs : 0 < As) :
    (-As) * (n - 2 * (v + 1)) ^ 2 + As * (n - 2 * v) ^ 2 = 4 * As * (n - 2 * v - 1) := by
  ring

/-- For m = n − 2v ≠ ±1, the second-order sum Esum = [es²/(4wxs)]·[v(n − v + 1)/(m + 1) − (v + 1)(n − v)/(m − 1)] equals −[es²/(8wxs)]·[1 + (n + 1)²/(m² − 1)]. -/
theorem second_order_shift_closed_form (n v As es wxs Esum : ℝ) (hn : 0 < n) (hv : 0 < v) (hAs : 0 < As) (hes : 0 < es)
    (hne : n - 2 * v + 1 ≠ 0) (hne1 : n - 2 * v - 1 ≠ 0) (hne2 : (n - 2 * v) ^ 2 - 1 ≠ 0)
    (ewxs : wxs = 4 * As)
    (eEsum : Esum = es ^ 2 / (4 * wxs) * (v * (n - v + 1) / (n - 2 * v + 1) - (v + 1) * (n - v) / (n - 2 * v - 1))) :
    Esum = (-es ^ 2) / (8 * wxs) * (1 + (n + 1) ^ 2 / ((n - 2 * v) ^ 2 - 1)) := by
  subst eEsum ewxs
  grind

end UVibronModelMorseLevelsAnd
